import Mathlib

/-!
# The Rubin model: algebraic steps for the velocity correlation of an impurity in a harmonic chain

An infinite classical chain of masses m, joined by springs of constant k and in thermal equilibrium, contains one impurity of mass M = μm. Units are chosen so that the band edge ω_L = 2√(k/m) equals 1. Taken as given are the Laplace transform of the impurity's normalised velocity autocorrelation, Ĉ(z) = 1/(z + (s − z)/μ), with s = √(z² + 1) and transformed memory kernel (s − z)/μ, and its spectral density in the band, g(x) = (2μ/π)√(1 − x²)/(1 + ax²), with x = ω/ω_L and a = μ(μ − 2).

In the first two theorems q is the mass ratio μ. In the first, z is the real Laplace variable; in the second, p = s − z, so that z = (1/p − p)/2 and s = (1/p + p)/2. In the third, q is the coefficient a and p is the reduced frequency x.
-/

open Real

namespace TheRubinModelAlgebraicStepsFor

/-- For positive Laplace variable z and mass ratio q, and nonzero denominators, the velocity correlation transform 1/(z + (√(z² + 1) − z)/q) equals q/((q − 1)z + √(z² + 1)). -/
theorem correlation_transform_as_single_fraction (z q : ℝ) (hz : 0 < z) (hq : 0 < q) (hne : z + (√(z ^ 2 + 1) - z) / q ≠ 0)
    (hne1 : (q - 1) * z + √(z ^ 2 + 1) ≠ 0) :
    1 / (z + (√(z ^ 2 + 1) - z) / q) = q / ((q - 1) * z + √(z ^ 2 + 1)) := by
  field_simp
  ring

/-- With z = (1/p − p)/2 and s = (1/p + p)/2 inserted, the velocity correlation transform q/((q − 1)z + s) equals 2p/(1 − (1 − 2/q)p²), for positive p and mass ratio q and nonzero denominators. -/
theorem correlation_transform_in_rational_parameter (q p : ℝ) (hq : 0 < q) (hp : 0 < p)
    (hne : (q - 1) * (1 / p - p) / 2 + (1 / p + p) / 2 ≠ 0)
    (hne1 : 1 - (1 - 2 / q) * p ^ 2 ≠ 0) :
    q / ((q - 1) * (1 / p - p) / 2 + (1 / p + p) / 2) = 2 * p / (1 - (1 - 2 / q) * p ^ 2) := by
  field_simp
  ring

/-- For a positive coefficient q = μ(μ − 2) and positive reduced frequency p, the factor 1/(1 + qp²) of the spectral density equals its band-edge value 1/(1 + q) plus the remainder q(1 − p²)/((1 + q)(1 + qp²)). -/
theorem spectral_factor_splits_into_band_edge_value_and_remainder (q p : ℝ) (hq : 0 < q) (hp : 0 < p) :
    1 / (1 + q * p ^ 2) = 1 / (1 + q) + q * (1 - p ^ 2) / ((1 + q) * (1 + q * p ^ 2)) := by
  field_simp
  ring

end TheRubinModelAlgebraicStepsFor
